import Mathlib

/-!
# Heat conduction around an ellipsoidal particle in a matrix

An ellipsoidal particle with semi-axes a1, a2, a3 sits in an unbounded isotropic matrix. Heat conduction is steady and source-free, follows Fourier's law, and meets no interface resistance at the particle surface.

Outside the particle, lam is the ellipsoidal coordinate λ > 0 defined by Σ x_j²/(a_j² + λ) = 1, with x_j the coordinates along the particle axes. Dl is Δ(λ) = √((a1² + λ)(a2² + λ)(a3² + λ)), and Ssum is the sum of 1/(a_j² + λ) over the three axes. The temperature disturbance along the first axis is proportional to x₁g₁(λ), where g₁(λ) = ∫_λ^∞ ds/((a1² + s)Δ(s)); gp is the derivative of g₁ with respect to λ.

For a spherical particle with isotropic conductivity, kk is the conductivity of the particle and kmm that of the matrix.
-/

open Real

namespace HeatConductionAroundAnEllipsoidalParticle

/-- The derivative of g₁′(λ) = −1/((a1² + λ)Δ(λ)) with respect to λ equals −g₁′(λ) times the sum of 1/(a1² + λ) and half of Ssum. -/
theorem second_deriv_g1_eq_neg_first_deriv_mul (a1 a2 a3 lam Ssum Dl gp : ℝ) (ha1 : 0 < a1) (ha2 : 0 < a2) (ha3 : 0 < a3)
    (hlam : 0 < lam)
    (eSsum : Ssum = 1 / (a1 ^ 2 + lam) + 1 / (a2 ^ 2 + lam) + 1 / (a3 ^ 2 + lam))
    (eDl : Dl = √((a1 ^ 2 + lam) * (a2 ^ 2 + lam) * (a3 ^ 2 + lam)))
    (egp : gp = (-1) / ((a1 ^ 2 + lam) * Dl)) :
    deriv (fun lam ↦ (-1) / ((a1 ^ 2 + lam) * √((a1 ^ 2 + lam) * (a2 ^ 2 + lam) * (a3 ^ 2 + lam)))) lam = (-gp) * (1 / (a1 ^ 2 + lam) + Ssum / 2) := by
  subst egp eDl eSsum
  have hder : HasDerivAt (fun lam ↦ (-1) / ((a1 ^ 2 + lam) * √((a1 ^ 2 + lam) * (a2 ^ 2 + lam) * (a3 ^ 2 + lam)))) _ lam :=
    (hasDerivAt_const _ (-1)).fun_div (((hasDerivAt_id' _).const_add (a1 ^ 2)).fun_mul (((((hasDerivAt_id' _).const_add (a1 ^ 2)).fun_mul ((hasDerivAt_id' _).const_add (a2 ^ 2))).fun_mul ((hasDerivAt_id' _).const_add (a3 ^ 2))).sqrt (by positivity))) (by positivity)
  rw [hder.deriv]
  field_simp
  rw [Real.sq_sqrt (by positivity)]
  ring

/-- The sum of 1/(a_j² + λ) over the three axes, divided by 2Δ(λ), is minus the derivative of 1/Δ(λ) with respect to λ. -/
theorem axis_sum_div_two_delta_eq_neg_deriv_inv_delta (a1 a2 a3 lam Dl Ssum : ℝ) (ha1 : 0 < a1) (ha2 : 0 < a2) (ha3 : 0 < a3) (hlam : 0 < lam)
    (eDl : Dl = √((a1 ^ 2 + lam) * (a2 ^ 2 + lam) * (a3 ^ 2 + lam)))
    (eSsum : Ssum = 1 / (a1 ^ 2 + lam) + 1 / (a2 ^ 2 + lam) + 1 / (a3 ^ 2 + lam)) :
    Ssum / (2 * Dl) = -deriv (fun lam ↦ 1 / √((a1 ^ 2 + lam) * (a2 ^ 2 + lam) * (a3 ^ 2 + lam))) lam := by
  subst eSsum eDl
  have hder : HasDerivAt (fun lam ↦ 1 / √((a1 ^ 2 + lam) * (a2 ^ 2 + lam) * (a3 ^ 2 + lam))) _ lam :=
    (hasDerivAt_const _ 1).fun_div (((((hasDerivAt_id' _).const_add (a1 ^ 2)).fun_mul ((hasDerivAt_id' _).const_add (a2 ^ 2))).fun_mul ((hasDerivAt_id' _).const_add (a3 ^ 2))).sqrt (by positivity)) (by positivity)
  rw [hder.deriv]
  field_simp
  rw [Real.sq_sqrt (by positivity)]
  ring

/-- With the depolarisation factor 1/3 of a sphere, the particle response (k_p − k_m)/(k_m + (k_p − k_m)/3) equals 3(k_p − k_m)/(k_p + 2k_m), where k_p is the particle conductivity kk and k_m the matrix conductivity kmm. -/
theorem sphere_response_eq_three_mul_diff_div_sum (kk kmm : ℝ) (hkk : 0 < kk) (hkmm : 0 < kmm) (hne : kmm + (kk - kmm) / 3 ≠ 0) :
    (kk - kmm) / (kmm + (kk - kmm) / 3) = 3 * (kk - kmm) / (kk + 2 * kmm) := by
  grind

end HeatConductionAroundAnEllipsoidalParticle
